import Mathlib

/-!
# Rh⁴⁺ in Li₂RhO₃: excitation energies and cubic-point g factors of the j_eff = 1/2 doublet

Low-spin Rh⁴⁺ (t₂g⁵) in an axially distorted oxygen octahedron is modelled as one hole with effective orbital momentum l = 1 and spin s. Its Hamiltonian is λ l·s + Δ l_z², with spin–orbit coupling λ > 0 and axial field Δ. The Zeeman term is μ_B B·(2s − q l), where q is the isotropic orbital reduction factor.

Define x = Δ/λ, u = 1 − 2x and Dx = √(8 + u²). The following model expressions are taken as given. The ground doublet has g factors G∥ = −g∥ = q + (2 + q)u/Dx along the distortion axis and G⊥ = |g⊥| = 1 − u/Dx + 4q/Dx perpendicular to it. The excited doublets lie at E_a = λ·Dx/2 and E_b = λ(3 + 2x + Dx)/4 above it, so E_b − E_a = λ(3 + 2x − Dx)/4. The cubic point is x = 0.
-/

open Real

namespace RhInLiRhoExcitationEnergies

/-- The terms 3 + 2x and Dx, whose difference is proportional to E_b − E_a, have squares that differ by (3 + 2x)² − Dx² = 16x. -/
theorem excitation_energy_terms_difference_of_squares (x u Dx : ℝ) (eu : u = 1 - 2 * x) (eDx : Dx = √(8 + u ^ 2)) :
    (3 + 2 * x) ^ 2 - Dx ^ 2 = 16 * x := by
  subst eDx eu
  rw [Real.sq_sqrt (by positivity)]
  ring

/-- At the cubic point x = 0, the expression for G∥ = −g∥ equals (2 + 4q)/3. -/
theorem parallel_g_factor_at_cubic_point (q : ℝ) (hq : 0 < q) (hne : √(8 + (1 - 2 * 0) ^ 2) ≠ 0) :
    q + (2 + q) * (1 - 2 * 0) / √(8 + (1 - 2 * 0) ^ 2) = (2 + 4 * q) / 3 := by
  ring

/-- At the cubic point x = 0, the expression for G⊥ = |g⊥| equals (2 + 4q)/3. -/
theorem perpendicular_g_factor_at_cubic_point (q : ℝ) (hq : 0 < q) (hne : √(8 + (1 - 2 * 0) ^ 2) ≠ 0) :
    1 - (1 - 2 * 0) / √(8 + (1 - 2 * 0) ^ 2) + 4 * q / √(8 + (1 - 2 * 0) ^ 2) = (2 + 4 * q) / 3 := by
  ring

end RhInLiRhoExcitationEnergies
